import Mathlib

/-!
# CO freeze-out in a quenched exhaust: cooling of the equilibrium and atom balances of a CHF₃ flame

A uniform parcel of lean exhaust cools at constant oxygen pressure. The equilibrium constant K of CO + ½ O₂ ⇌ CO₂ obeys ln K = ΔH/(RT) − ΔS/R, where ΔH and ΔS are the constant decreases in standard enthalpy and entropy on oxidation. The equilibrium ratio CO/CO₂ is proportional to 1/K, so its logarithm falls as fast as ΔH/(RT) rises. Here Hs is ΔH, Rs is the gas constant R, Ts is the temperature at time t = 0, and qs is the cooling rate −dT/dt, all positive; thus T = Ts − qs·t.

The exhaust comes from a model flame burning mm moles of CHF₃ per mole of methane (0 < mm < 2), with all fluorine converted to HF:

CH₄ + mm CHF₃ + (2 + mm/2) O₂ → (1 + mm) CO₂ + 3·mm HF + (2 − mm) H₂O.
-/

open Real

namespace CoFreezeOutInAQuenched

/-- The flame reaction balances in hydrogen: the 4 + mm moles of H atoms in CH₄ and CHF₃ equal the 3·mm in HF plus the 2(2 − mm) in H₂O. -/
theorem flame_reaction_balances_hydrogen (mm : ℝ) (hmm : 0 < mm) :
    4 + mm = 3 * mm + 2 * (2 - mm) := by
  ring

/-- The flame reaction balances in oxygen: the 2(2 + mm/2) moles of O atoms in O₂ equal the 2(1 + mm) in CO₂ plus the 2 − mm in H₂O. -/
theorem flame_reaction_balances_oxygen (mm : ℝ) (hmm : 0 < mm) :
    2 * (2 + mm / 2) = 2 * (1 + mm) + (2 - mm) := by
  ring

end CoFreezeOutInAQuenched
